import Mathlib

/-!
# Asymptotic variance of reversible Markov chains and the local energy of Li⁺

In a reversible Markov chain, a mode with eigenvalue l enters the asymptotic variance σ² of the sample mean of f with factor g(l) = (1+l)/(1−l). The integrated autocorrelation time is τ_int = σ²/(2 Var f). A three-state example has transition rows (1−p,p,0), (p/2,1−p,p/2), (0,p,1−p) and f = (1,0,0).

For two electrons around nuclear charge Z (Li⁺, atomic units), ψ² is sampled, with ψ = exp[−zt(r₁+r₂)] and dd = zt−Z. With x, y, s denoting 2·zt times the distances r₁, r₂, r₁₂, the local energy is E_L = −zt² + 2·zt[dd(1/x+1/y)+1/s], and VarE is its variance. Here x and y are independent and identically distributed. The averages ⟨1/x⟩ = ⟨1/x²⟩ = 1/2, ⟨1/s⟩ = 5/16, ⟨1/(xs)⟩ = 3/16 and ⟨1/s²⟩ = 1/6 are taken as given. A nonequilibrium start contracts both radii by the factor 1−u.
-/

open Real

namespace AsymptoticVarianceOfReversibleMarkovChains

/-- At a positive l ≠ 1, the factor g(l) = (1+l)/(1−l) has derivative 2/(1−l)². -/
theorem deriv_mode_variance_factor (l : ℝ) (hl : 0 < l) (hne : 1 - l ≠ 0) (hne1 : (1 - l) ^ 2 ≠ 0) :
    deriv (fun l ↦ (1 + l) / (1 - l)) l = 2 / (1 - l) ^ 2 := by
  have hder : HasDerivAt (fun l ↦ (1 + l) / (1 - l)) _ l :=
    ((hasDerivAt_id' _).const_add 1).fun_div ((hasDerivAt_id' _).const_sub 1) hne
  rw [hder.deriv]
  ring

/-- For the three-state chain with p > 0, dividing the asymptotic variance σ² = (2−p)/(8p) + (1−p)/(16p) by Var f = 3/16 gives 2τ_int = (5−3p)/(3p). -/
theorem three_state_twice_autocorrelation_time (p : ℝ) (hp : 0 < p) :
    ((2 - p) / (8 * p) + (1 - p) / (16 * p)) / (3 / 16) = (5 - 3 * p) / (3 * p) := by
  ring

/-- The mean square of E_L + zt² minus its squared mean, written out with the given averages, equals the closed form VarE = 4·zt²[dd²/2 + dd/8 + 1/6 − (5/16)²]. -/
theorem local_energy_variance_from_moments (zt dd VarE : ℝ) (hzt : 0 < zt)
    (eVarE : VarE = 4 * zt ^ 2 * (dd ^ 2 / 2 + dd / 8 + 1 / 6 - (5 / 16) ^ 2)) :
    4 * zt ^ 2 * (2 * dd ^ 2 * (1 / 2 + 1 / 4) + 4 * dd * 3 / 16 + 1 / 6 - (dd + 5 / 16) ^ 2) = VarE := by
  subst eVarE
  ring

/-- For u > 0 and u ≠ 1, the expression for the mean of E_L + zt² with both radii scaled by 1−u exceeds the equilibrium value 2·zt(dd + 5/16) by the signed bias 2·zt(dd + 5/16)·u/(1−u). -/
theorem local_energy_bias_of_contracted_start (u zt dd : ℝ) (hu : 0 < u) (hzt : 0 < zt) (hne : 1 - u ≠ 0) (hne1 : 8 * (2 - u - u) ≠ 0)
    (hne2 : 8 * (2 - u - u) ^ 3 ≠ 0) :
    2 * zt * (dd / (1 - u) + (5 / (8 * (2 - u - u)) - (u - u) ^ 2 / (8 * (2 - u - u) ^ 3))) - 2 * zt * (dd + 5 / 16) = 2 * zt * (dd + 5 / 16) * u / (1 - u) := by
  grind

end AsymptoticVarianceOfReversibleMarkovChains
